import Mathlib

/-!
# Worst-case eye of an RC-limited differential bus with a two-tap equaliser

A differential wire pair behaves as a single pole with time constant τ. The transmitter holds one level during each bit of length T, and the receiver samples at the bit end. Any bit sequence may occur, and noise is left out.

The symbol a = exp(−T/τ) is the factor by which the wire's distance from the driven level shrinks during one bit. The equaliser weights the current bit by 1/(1 + b) and the previous bit by −b/(1 + b), which keeps the peak drive voltage the same for every b from 0 to 1. No equaliser means b = 0, and the matched equaliser has b = a.

The relative eye is half the difference between the lowest sample of a one and the highest sample of a zero, divided by the peak drive voltage. For b ≤ a it is (1 − 2a + b)/(1 + b).
-/

open Real

namespace WorstCaseEyeOfAnRc

/-- The relative eye with the matched two-tap equaliser, (1 − a)/(1 + a), minus the eye without equaliser, 1 − 2a, equals 2a²/(1 + a). -/
theorem matched_eye_sub_unequalised_eye (a : ℝ) (ha : 0 < a) :
    (1 - a) / (1 + a) - (1 - 2 * a) = 2 * a ^ 2 / (1 + a) := by
  field_simp
  ring

/-- The expression (1 − 2a + b)/(1 + b), which is the relative eye for b ≤ a, has the derivative 2a/(1 + b)² with respect to b. -/
theorem deriv_eye_below_matched_tap (a b : ℝ) (ha : 0 < a) (hb : 0 < b) :
    deriv (fun b ↦ (1 - 2 * a + b) / (1 + b)) b = 2 * a / (1 + b) ^ 2 := by
  have hder : HasDerivAt (fun b ↦ (1 - 2 * a + b) / (1 + b)) _ b :=
    ((hasDerivAt_id' _).const_add (1 - 2 * a)).fun_div ((hasDerivAt_id' _).const_add 1) (by positivity)
  rw [hder.deriv]
  ring

end WorstCaseEyeOfAnRc
